import Mathlib

/-!
# Minimum Mask Thickness in Pattern Transfer by Etching

A patterned top mask is transferred into a target of thickness H by one etch step or by three successive steps. In each step the layer above is the sole mask and recedes at a constant rate. Steps are numbered from the top, and the last one etches the target. The selectivity s1, s2 or s3 is the mean etch rate of the layer opened in that step divided by the recession rate of its mask. Each main etch is followed by an overetch lasting the fraction dov of the main-etch time, which leaves the next layer unrecessed. If every mask is just used up at the end of its step, the top mask has its minimum thickness: H·(1 + dov)/s1 for one step and H·(1 + dov)³/(s1·s2·s3) for three steps with the same dov. log is the natural logarithm.
-/

open Real

namespace MinimumMaskThicknessInPatternTransfer

/-- For three etch steps with the same overetch fraction, s2 times the derivative of the logarithm of the minimum top-mask thickness with respect to s2 equals −1. -/
theorem log_log_slope_of_min_top_mask_in_second_selectivity (H dov s1 s2 s3 : ℝ) (hH : 0 < H) (hdov : 0 < dov) (hs1 : 0 < s1) (hs2 : 0 < s2)
    (hs3 : 0 < s3) :
    s2 * deriv (fun s2 ↦ log (H * (1 + dov) ^ 3 / (s1 * s2 * s3))) s2 = -1 := by
  have hder : HasDerivAt (fun s2 ↦ log (H * (1 + dov) ^ 3 / (s1 * s2 * s3))) _ s2 :=
    ((hasDerivAt_const _ (H * (1 + dov) ^ 3)).fun_div (((hasDerivAt_id' _).const_mul s1).mul_const s3) (by positivity)).log (by positivity)
  rw [hder.deriv]
  field_simp
  ring

/-- For a single etch step, the derivative of the logarithm of the minimum mask thickness with respect to the overetch fraction dov is 1/(1 + dov). -/
theorem deriv_log_min_mask_in_overetch_fraction_single_step (H dov s1 : ℝ) (hH : 0 < H) (hdov : 0 < dov) (hs1 : 0 < s1) :
    deriv (fun dov ↦ log (H * (1 + dov) / s1)) dov = 1 / (1 + dov) := by
  have hder : HasDerivAt (fun dov ↦ log (H * (1 + dov) / s1)) _ dov :=
    ((((hasDerivAt_id' _).const_add 1).const_mul H).div_const s1).log (by positivity)
  rw [hder.deriv]
  field_simp

end MinimumMaskThicknessInPatternTransfer
